import Mathlib

/-!
# Efficiency factor of balanced incomplete blocks

In a balanced incomplete block design, nv treatments are compared in blocks of nk units, with 2 ≤ nk < nv. A treatment occurs at most once in a block and in nr blocks altogether. Each pair of different treatments occurs together in ls blocks, so that ls = nr (nk − 1)/(nv − 1). An observation is the sum of a constant block level, a constant treatment effect and an error. The errors have mean zero, equal variance and no correlation with one another. Treatment differences are estimated by least squares with the block levels left free. The adjusted total of a treatment is the sum of the deviations of its observations from their block means. The efficiency factor is the variance of an estimated treatment difference in complete blocks, which hold every treatment once, divided by that in the incomplete blocks, at equal nr and equal error variance. Variances are in units of the error variance.
-/

open Real

namespace EfficiencyFactorOfBalancedIncompleteBlocks

/-- Half the variance of the difference between two adjusted treatment totals, written as (nr (nk − 1) + ls)/nk, equals ls nv/nk. -/
theorem half_variance_adjusted_total_difference_eq (nv nk nr ls : ℝ) (hnv : 0 < nv) (hnk : 0 < nk) (hnr : 0 < nr) (hne : nv - 1 ≠ 0)
    (els : ls = nr * (nk - 1) / (nv - 1)) :
    (nr * (nk - 1) + ls) / nk = ls * nv / nk := by
  subst els
  field_simp
  ring

/-- The ratio of the variance of a treatment difference in complete blocks, 2/nr, to that in incomplete blocks, 2 nk/(ls nv), equals nv (nk − 1)/(nk (nv − 1)). -/
theorem efficiency_factor_eq (nv nk nr ls : ℝ) (hnv : 0 < nv) (hnk : 0 < nk) (hnr : 0 < nr) (hne : nv - 1 ≠ 0)
    (hne1 : 2 * nk / (ls * nv) ≠ 0) (hne2 : ls * nv ≠ 0) (hne3 : nk * (nv - 1) ≠ 0)
    (els : ls = nr * (nk - 1) / (nv - 1)) :
    2 / nr / (2 * nk / (ls * nv)) = nv * (nk - 1) / (nk * (nv - 1)) := by
  subst els
  field_simp

/-- The loss of efficiency, one minus the efficiency factor nv (nk − 1)/(nk (nv − 1)), equals (nv − nk)/(nk (nv − 1)). -/
theorem one_sub_efficiency_factor_eq (nv nk : ℝ) (hnv : 0 < nv) (hnk : 0 < nk) (hne : nk * (nv - 1) ≠ 0) :
    1 - nv * (nk - 1) / (nk * (nv - 1)) = (nv - nk) / (nk * (nv - 1)) := by
  grind

end EfficiencyFactorOfBalancedIncompleteBlocks
